import Mathlib

/-!
# Barrier height of a planar-doped diode with depleted contacts

Negatively charged acceptors, N per area, lie between two undoped layers with an n⁺ contact on each outer side. The acceptors are fully depleted, the permittivity ep is uniform, and q is the elementary charge. Both contacts have D ionised donors per volume and are treated in the depletion approximation. U is the potential of the neutral part of contact 2 minus that of contact 1. The barrier height is the potential in the neutral part of contact 1 minus the lowest potential in the barrier.

For a thin acceptor sheet, a1 and a2 are its distances from contacts 1 and 2, and nn is the number of ionised donors per area in the depleted zone of contact 1. In the symmetric diode, the acceptors evenly fill a layer of thickness t, a is the distance from its middle to either contact, and nsy takes the place of nn.
-/

open Real

namespace BarrierHeightOfAPlanarDoped

/-- For a thin acceptor sheet, the derivative of the barrier height with respect to the voltage is minus the distance from the sheet to the neutral part of contact 1, divided by the distance between the neutral parts of the two contacts. -/
theorem deriv_barrier_height_wrt_voltage (q ep N D a1 a2 U nn : ℝ) (hq : 0 < q) (hep : 0 < ep) (hN : 0 < N) (hD : 0 < D)
    (ha1 : 0 < a1) (ha2 : 0 < a2) (hU : 0 < U)
    (enn : nn = (N * (a2 + N / (2 * D)) - ep * U / q) / (a1 + a2 + N / D)) :
    deriv (fun U ↦ q * ((N * (a2 + N / (2 * D)) - ep * U / q) / (a1 + a2 + N / D)) / ep * (a1 + (N * (a2 + N / (2 * D)) - ep * U / q) / (a1 + a2 + N / D) / (2 * D))) U = (-(a1 + nn / D)) / (a1 + a2 + N / D) := by
  subst enn
  have hder : HasDerivAt (fun U ↦ q * ((N * (a2 + N / (2 * D)) - ep * U / q) / (a1 + a2 + N / D)) / ep * (a1 + (N * (a2 + N / (2 * D)) - ep * U / q) / (a1 + a2 + N / D) / (2 * D))) _ U :=
    (((((((hasDerivAt_id' _).const_mul ep).div_const q).const_sub (N * (a2 + N / (2 * D)))).div_const (a1 + a2 + N / D)).const_mul q).div_const ep).fun_mul (((((((hasDerivAt_id' _).const_mul ep).div_const q).const_sub (N * (a2 + N / (2 * D)))).div_const (a1 + a2 + N / D)).div_const (2 * D)).const_add a1)
  rw [hder.deriv]
  field_simp
  ring

/-- In the symmetric diode with an acceptor layer of finite thickness, the barrier height is a quadratic polynomial in the voltage. Its linear coefficient is −1/2, and its quadratic coefficient is positive. -/
theorem symmetric_barrier_height_quadratic_in_voltage (q ep N D a U t nsy : ℝ) (hq : 0 < q) (hep : 0 < ep) (hN : 0 < N) (hD : 0 < D)
    (ha : 0 < a) (hU : 0 < U) (ht : 0 < t)
    (ensy : nsy = N / 2 - ep * U / (q * (2 * a + N / D))) :
    q * nsy / ep * (a + nsy / (2 * D) - t * (N - nsy) / (2 * N)) = q * N / (2 * ep) * (a + N / (4 * D) - t / 4) - U / 2 + ep * U ^ 2 / (2 * q * (2 * a + N / D) ^ 2) * (1 / D + t / N) := by
  subst ensy
  field_simp
  ring

end BarrierHeightOfAPlanarDoped
